import Mathlib

/-!
# Period-4 and period-6 lock-in in the mean-field ANNNI model

Ising layers have ferromagnetic in-layer coupling J₀, axial nearest-neighbour coupling J₁ and antiferromagnetic axial second-neighbour coupling Jb > 0. In mean field, at temperature Tt just below the critical temperature Tc (k_B = 1), put tau = (Tc − Tt)/Tt. Layer j has magnetisation Aa·cos(q₀j + φ) plus harmonics, with commensurate wave number q₀ and slowly varying amplitude Aa and phase φ. For constant Aa and φ, the free energy per site is

−Tt·tau·Aa²/4 + Tt·Aa⁴/32 + cs·dl²·Aa²/2 + w·Aaⁿ·cos nφ.

Here cs = 2Jb·sin²q₀ is the stiffness, dl is the critical wave number minus q₀, and w is the umklapp (lock-in) coefficient.

For period 6, n = 6 and, at leading order, Tt = 4J₀ + 3Jb. For period 4, n = 4 and w = Tt/96; with y = Aa², the locked state (cos 4φ = −1) has free energy −(Tt·tau/4 − cs·dl²/2)·y + Tt·y²/48.
-/

open Real

namespace PeriodAndPeriodLockInIn

/-- The sixth-order entropy contribution Tt/960 and the third-harmonic contribution −Tt²/(576·9·Jb) to the period-6 umklapp coefficient add up to (Tt/960)·(1 − 5Tt/(27Jb)). -/
theorem period_six_umklapp_contributions_sum (Jb Tt : ℝ) (hJb : 0 < Jb) (hTt : 0 < Tt) :
    Tt / 960 - Tt ^ 2 / (576 * 9 * Jb) = Tt / 960 * (1 - 5 * Tt / (27 * Jb)) := by
  ring

/-- For J₀ = 3Jb/5 and Tt = 4J₀ + 3Jb, the ratio 5Tt/(27Jb) equals 1, so the factor 1 − 5Tt/(27Jb) in the period-6 umklapp coefficient is zero. -/
theorem period_six_umklapp_factor_vanishes_at_three_fifths (Jb : ℝ) (hJb : 0 < Jb) :
    5 * (4 * (3 * Jb / 5) + 3 * Jb) / (27 * Jb) = 1 := by
  field_simp
  ring

/-- At Aa = √(4·tau), the derivative of the quartic term Tt·Aa⁴/32 with respect to Aa equals Tt·tau·Aa/2, which is minus the slope of the quadratic term −Tt·tau·Aa²/4. -/
theorem quartic_slope_balances_quadratic_at_amplitude_sqrt_four_tau (Tt tau : ℝ) (hTt : 0 < Tt) (htau : 0 < tau) :
    deriv (fun Aa ↦ Tt * Aa ^ 4 / 32) (√(4 * tau)) = Tt * tau * √(4 * tau) / 2 := by
  have hder : HasDerivAt (fun Aa ↦ Tt * Aa ^ 4 / 32) _ (√(4 * tau)) :=
    (((hasDerivAt_id' _).fun_pow 4).const_mul Tt).div_const 32
  rw [hder.deriv]
  grind

/-- At y = 6·tau − 12·cs·dl²/Tt, the derivative of Tt·y²/48 with respect to y equals Tt·tau/4 − cs·dl²/2, which is minus the coefficient of y in the free energy of the locked period-4 state. -/
theorem period_four_locked_quartic_slope_balances_quadratic (Tt dl cs tau : ℝ) (hTt : 0 < Tt) (hdl : 0 < dl) (hcs : 0 < cs) (htau : 0 < tau) :
    deriv (fun y ↦ Tt * y ^ 2 / 48) (6 * tau - 12 * cs * dl ^ 2 / Tt) = Tt * tau / 4 - cs * dl ^ 2 / 2 := by
  have hder : HasDerivAt (fun y ↦ Tt * y ^ 2 / 48) _ (6 * tau - 12 * cs * dl ^ 2 / Tt) :=
    (((hasDerivAt_id' _).fun_pow 2).const_mul Tt).div_const 48
  rw [hder.deriv]
  grind

end PeriodAndPeriodLockInIn
